import Mathlib

/-!
# The nucleation barrier of a vapour bubble near the binodal

A vapour bubble nucleates in a superheated liquid at fixed temperature. Here gm > 0 is the surface tension of the planar interface, dq > 0 is the vapour pressure minus the liquid pressure at the same chemical potential μ, and dr > 0 is the liquid number density minus the vapour number density. The derivative of dq with respect to μ is therefore −dr.

The following results of Cahn–Hilliard theory are taken as premises. Near the binodal, where dq tends to zero, the critical bubble is bulk vapour enclosed by a wall much thinner than its radius. To leading order, that radius is the Laplace radius R = 2·gm/dq, and the barrier (the bubble's excess grand potential) is (4π/3)·gm·R². The theorems are algebra and calculus steps with these limiting expressions.
-/

open Real

namespace TheNucleationBarrierOfAVapour

/-- At the Laplace radius R = 2·gm/dq, the barrier expression (4π/3)·gm·R² equals 16π·gm³/(3·dq²). -/
theorem binodal_barrier_at_laplace_radius (gm dq : ℝ) (hgm : 0 < gm) (hdq : 0 < dq) :
    4 * π * gm * (2 * gm / dq) ^ 2 / 3 = 16 * π * gm ^ 3 / (3 * dq ^ 2) := by
  ring

/-- For a sphere of radius R = 2·gm/dq, the surface work 4πR²·gm minus the volume work (4π/3)·R³·dq equals 16π·gm³/(3·dq²). -/
theorem surface_minus_volume_work_at_laplace_radius (gm dq : ℝ) (hgm : 0 < gm) (hdq : 0 < dq) :
    4 * π * (2 * gm / dq) ^ 2 * gm - 4 * π * (2 * gm / dq) ^ 3 * dq / 3 = 16 * π * gm ^ 3 / (3 * dq ^ 2) := by
  field_simp
  ring

/-- The derivative of the barrier 16π·gm³/(3·dq²) with respect to dq, multiplied by −dr (the rate of change of dq with μ), equals (4π/3)·R³·dr with R = 2·gm/dq. This is the number of molecules missing from a sphere of vapour of radius R compared with the same volume of liquid. -/
theorem binodal_barrier_slope_eq_missing_molecules (gm dq dr : ℝ) (hgm : 0 < gm) (hdq : 0 < dq) (hdr : 0 < dr) :
    deriv (fun dq ↦ 16 * π * gm ^ 3 / (3 * dq ^ 2)) dq * (-dr) = 4 * π * (2 * gm / dq) ^ 3 * dr / 3 := by
  have hder : HasDerivAt (fun dq ↦ 16 * π * gm ^ 3 / (3 * dq ^ 2)) _ dq :=
    (hasDerivAt_const _ (16 * π * gm ^ 3)).fun_div (((hasDerivAt_id' _).fun_pow 2).const_mul 3) (by positivity)
  rw [hder.deriv]
  field_simp
  ring

end TheNucleationBarrierOfAVapour
